import Mathlib

/-!
# Hellmann–Feynman force and the energy slope in a one-cloud model of H⁺F⁻

Nucleus A (charge ZA) sits at the origin and nucleus B (charge ZB) on the z axis, in atomic units. An electron has axial coordinate z and distance s from the axis; w is B's axial coordinate and R the internuclear distance.

In a model of H⁺F⁻, N electrons form a rigid, uniformly charged ball of radius a centred at axial position u. With both nuclei inside, the energy, omitting the ball's constant internal energy, is

E = ZA·ZB/R − ZA·N(3a²−u²)/(2a³) − ZB·N(3a²−(R−u)²)/(2a³).

It is stationary in u at u1 = ZB·R/(ZA+ZB). Berlin's formula writes dE/dR as −ZA·ZB/R² plus the mean of the electrons' pulls on each nucleus towards the other, here ZA·N·u1/a³ and ZB·N(R−u1)/a³. The energy, u1 and these pulls are taken as given.
-/

open Real

namespace HellmannFeynmanForceAndTheEnergy

/-- For an electron off the axis, at distance r = √(s² + (z − w)²) from nucleus B, the derivative of the attraction energy −ZB/r with respect to B's position w is ZB(w − z)/r³. -/
theorem deriv_electron_attraction_wrt_nuclear_position (ZB s z w : ℝ) (hZB : 0 < ZB) (hs : 0 < s) (hne : √(s ^ 2 + (z - w) ^ 2) ≠ 0)
    (hne1 : (√(s ^ 2 + (z - w) ^ 2)) ^ 3 ≠ 0) :
    deriv (fun w ↦ (-ZB) / √(s ^ 2 + (z - w) ^ 2)) w = ZB * (w - z) / (√(s ^ 2 + (z - w) ^ 2)) ^ 3 := by
  have hder : HasDerivAt (fun w ↦ (-ZB) / √(s ^ 2 + (z - w) ^ 2)) _ w :=
    (hasDerivAt_const _ (-ZB)).fun_div (((((hasDerivAt_id' _).const_sub z).fun_pow 2).const_add (s ^ 2)).sqrt (by positivity)) hne
  rw [hder.deriv]
  ring

/-- With the cloud's centre following u = ZB·R/(ZA + ZB), the energy expression for both nuclei inside the cloud has slope dE/dR = −ZA·ZB/R² + N·ZA·ZB·R/((ZA + ZB)a³): a nuclear repulsion term plus a pull linear in R. -/
theorem energy_slope_with_both_nuclei_inside_cloud (R a ZA ZB N : ℝ) (hR : 0 < R) (ha : 0 < a) (hZA : 0 < ZA) (hZB : 0 < ZB) (hN : 0 < N) :
    deriv (fun R ↦ ZA * ZB / R - ZA * N * (3 * a ^ 2 - (ZB * R / (ZA + ZB)) ^ 2) / (2 * a ^ 3) - ZB * N * (3 * a ^ 2 - (R - ZB * R / (ZA + ZB)) ^ 2) / (2 * a ^ 3)) R = (-ZA) * ZB / R ^ 2 + N * ZA * ZB * R / ((ZA + ZB) * a ^ 3) := by
  have hder : HasDerivAt (fun R ↦ ZA * ZB / R - ZA * N * (3 * a ^ 2 - (ZB * R / (ZA + ZB)) ^ 2) / (2 * a ^ 3) - ZB * N * (3 * a ^ 2 - (R - ZB * R / (ZA + ZB)) ^ 2) / (2 * a ^ 3)) _ R :=
    (((hasDerivAt_const _ (ZA * ZB)).fun_div (hasDerivAt_id' _) (by positivity)).fun_sub (((((((hasDerivAt_id' _).const_mul ZB).div_const (ZA + ZB)).fun_pow 2).const_sub (3 * a ^ 2)).const_mul (ZA * N)).div_const (2 * a ^ 3))).fun_sub ((((((hasDerivAt_id' _).fun_sub (((hasDerivAt_id' _).const_mul ZB).div_const (ZA + ZB))).fun_pow 2).const_sub (3 * a ^ 2)).const_mul (ZB * N)).div_const (2 * a ^ 3))
  rw [hder.deriv]
  grind

/-- With the cloud's centre following u1 = ZB·R/(ZA + ZB), the slope dE/dR of the energy expression for both nuclei inside the cloud equals −ZA·ZB/R² plus N(ZA·u1 + ZB(R − u1))/(2a³), the mean of the cloud's pulls on the two nuclei. -/
theorem energy_slope_eq_repulsion_term_plus_mean_pull (R a ZA ZB N u1 : ℝ) (hR : 0 < R) (ha : 0 < a) (hZA : 0 < ZA) (hZB : 0 < ZB) (hN : 0 < N)
    (eu1 : u1 = ZB * R / (ZA + ZB)) :
    deriv (fun R ↦ ZA * ZB / R - ZA * N * (3 * a ^ 2 - (ZB * R / (ZA + ZB)) ^ 2) / (2 * a ^ 3) - ZB * N * (3 * a ^ 2 - (R - ZB * R / (ZA + ZB)) ^ 2) / (2 * a ^ 3)) R = (-ZA) * ZB / R ^ 2 + N * (ZA * u1 + ZB * (R - u1)) / (2 * a ^ 3) := by
  subst eu1
  have hder : HasDerivAt (fun R ↦ ZA * ZB / R - ZA * N * (3 * a ^ 2 - (ZB * R / (ZA + ZB)) ^ 2) / (2 * a ^ 3) - ZB * N * (3 * a ^ 2 - (R - ZB * R / (ZA + ZB)) ^ 2) / (2 * a ^ 3)) _ R :=
    (((hasDerivAt_const _ (ZA * ZB)).fun_div (hasDerivAt_id' _) (by positivity)).fun_sub (((((((hasDerivAt_id' _).const_mul ZB).div_const (ZA + ZB)).fun_pow 2).const_sub (3 * a ^ 2)).const_mul (ZA * N)).div_const (2 * a ^ 3))).fun_sub ((((((hasDerivAt_id' _).fun_sub (((hasDerivAt_id' _).const_mul ZB).div_const (ZA + ZB))).fun_pow 2).const_sub (3 * a ^ 2)).const_mul (ZB * N)).div_const (2 * a ^ 3))
  rw [hder.deriv]
  grind

end HellmannFeynmanForceAndTheEnergy
